import Mathlib

/-!
# Peak oxide field above the gap between two grounded p-wells

Between two grounded p-wells of a MOSFET lies a fully depleted gap, covered by a thin oxide and a grounded gate. The part of the potential considered here obeys Laplace's equation in the gap and vanishes at the vertical well walls and at the gate. Its fundamental cosine across the gap has the amplitude VV at the gap bottom. The formula for the peak oxide field of this component is taken as given: Ek in terms of kk, EW in terms of LL. LL is the gap width, kk = π/LL the wave number, dd the well depth and tt the oxide thickness; aa and bb are the relative permittivities of semiconductor and oxide. The ratio aa·kk·tt/bb is called bk, or bL when written with LL. Further, qL = π·dd/LL, DL = sinh qL + bL·cosh qL, and yy stands for kk·dd.
-/

open Real

namespace PeakOxideFieldAboveTheGap

/-- The peak oxide field equals the amplitude at the gap bottom divided by a sum of two terms: the oxide thickness times cosh(kk·dd), and bb/(aa·kk) times sinh(kk·dd). -/
theorem oxide_field_eq_amplitude_div_denominator (kk dd tt aa bb VV Ek : ℝ) (hkk : 0 < kk) (hdd : 0 < dd) (htt : 0 < tt) (haa : 0 < aa)
    (hbb : 0 < bb) (hVV : 0 < VV)
    (eEk : Ek = aa * kk * VV / (bb * (sinh (kk * dd) + aa * kk * tt / bb * cosh (kk * dd)))) :
    Ek = VV / (tt * cosh (kk * dd) + bb / (aa * kk) * sinh (kk * dd)) := by
  subst eEk
  field_simp
  ring

/-- For positive yy, the derivative of yy·cosh yy − sinh yy with respect to yy is yy·sinh yy. -/
theorem deriv_mul_cosh_sub_sinh (yy : ℝ) (hyy : 0 < yy) :
    deriv (fun yy ↦ yy * cosh yy - sinh yy) yy = yy * sinh yy := by
  have hder : HasDerivAt (fun yy ↦ yy * cosh yy - sinh yy) _ yy :=
    ((hasDerivAt_id' _).fun_mul (hasDerivAt_id' _).cosh).fun_sub (hasDerivAt_id' _).sinh
  rw [hder.deriv]
  ring

/-- The logarithmic derivative of the peak oxide field with respect to the well depth, at a fixed amplitude at the gap bottom, is −kk·dd·(cosh(kk·dd) + bk·sinh(kk·dd)) / (sinh(kk·dd) + bk·cosh(kk·dd)). -/
theorem log_deriv_oxide_field_well_depth (kk dd tt aa bb VV Ek bk : ℝ) (hkk : 0 < kk) (hdd : 0 < dd) (htt : 0 < tt) (haa : 0 < aa)
    (hbb : 0 < bb) (hVV : 0 < VV)
    (eEk : Ek = aa * kk * VV / (bb * (sinh (kk * dd) + aa * kk * tt / bb * cosh (kk * dd))))
    (ebk : bk = aa * kk * tt / bb) :
    dd * deriv (fun dd ↦ aa * kk * VV / (bb * (sinh (kk * dd) + aa * kk * tt / bb * cosh (kk * dd)))) dd / Ek = (-kk) * dd * (cosh (kk * dd) + bk * sinh (kk * dd)) / (sinh (kk * dd) + bk * cosh (kk * dd)) := by
  subst ebk eEk
  have hder : HasDerivAt (fun dd ↦ aa * kk * VV / (bb * (sinh (kk * dd) + aa * kk * tt / bb * cosh (kk * dd)))) _ dd :=
    (hasDerivAt_const _ (aa * kk * VV)).fun_div ((((hasDerivAt_id' _).const_mul kk).sinh.fun_add (((hasDerivAt_id' _).const_mul kk).cosh.const_mul (aa * kk * tt / bb))).const_mul bb) (by positivity)
  rw [hder.deriv]
  field_simp
  ring

/-- The logarithmic derivative of the peak oxide field with respect to the gap width, at a fixed well depth and a fixed amplitude at the gap bottom, is qL·(cosh qL + bL·sinh qL)/DL − 1 + bL·cosh qL/DL. -/
theorem log_deriv_oxide_field_gap_width (dd tt aa bb VV LL bL qL DL EW : ℝ) (hdd : 0 < dd) (htt : 0 < tt) (haa : 0 < aa)
    (hbb : 0 < bb) (hVV : 0 < VV) (hLL : 0 < LL) (ebL : bL = aa * π * tt / (LL * bb))
    (eqL : qL = π * dd / LL) (eDL : DL = sinh qL + bL * cosh qL)
    (eEW : EW = aa * (π / LL) * VV / (bb * (sinh (π * dd / LL) + aa * π * tt / (LL * bb) * cosh (π * dd / LL)))) :
    LL * deriv (fun LL ↦ aa * (π / LL) * VV / (bb * (sinh (π * dd / LL) + aa * π * tt / (LL * bb) * cosh (π * dd / LL)))) LL / EW = qL * (cosh qL + bL * sinh qL) / DL - 1 + bL * cosh qL / DL := by
  subst eEW eDL eqL ebL
  have hder : HasDerivAt (fun LL ↦ aa * (π / LL) * VV / (bb * (sinh (π * dd / LL) + aa * π * tt / (LL * bb) * cosh (π * dd / LL)))) _ LL :=
    ((((hasDerivAt_const _ π).fun_div (hasDerivAt_id' _) (by positivity)).const_mul aa).mul_const VV).fun_div ((((hasDerivAt_const _ (π * dd)).fun_div (hasDerivAt_id' _) (by positivity)).sinh.fun_add (((hasDerivAt_const _ (aa * π * tt)).fun_div ((hasDerivAt_id' _).mul_const bb) (by positivity)).fun_mul ((hasDerivAt_const _ (π * dd)).fun_div (hasDerivAt_id' _) (by positivity)).cosh)).const_mul bb) (by positivity)
  rw [hder.deriv]
  field_simp
  ring

end PeakOxideFieldAboveTheGap
